import Mathlib

/-!
# Current and heat balance in a hemispherical cathode

Steady current spreads radially through a metal cathode between two concentric hemispheres, the spot and the base; r is the distance from their common centre. No current or heat passes through the side surface.

One example has a conductivity that varies with position. In scaled units, with th = 1 − 1/r, the electric potential is sin th and the conductivity is 1/cos th.

The heat balance is for a uniform electrical conductivity g. Here a is the radius of the spot, b the radius of the base, and U the voltage drop in the metal from spot to base. C = U/(1/a − 1/b) is −r² times the derivative of the potential with respect to r, and Icur = 2πgC is the total current. Q is the heat per unit time that leaves the metal through the spot.
-/

open Real

namespace CurrentAndHeatBalanceInA

/-- For the potential sin(1 − 1/r) and the conductivity 1/cos(1 − 1/r), the product of r², the conductivity and the radial derivative of the potential equals 1. -/
theorem r_sq_mul_conductivity_mul_potential_deriv_eq_one (r th : ℝ) (hr : 0 < r) (hne : cos th ≠ 0) (eth : th = 1 - 1 / r) :
    r ^ 2 / cos th * deriv (fun r ↦ sin (1 - 1 / r)) r = 1 := by
  subst eth
  have hder : HasDerivAt (fun r ↦ sin (1 - 1 / r)) _ r :=
    (((hasDerivAt_const _ 1).fun_div (hasDerivAt_id' _) (by positivity)).const_sub 1).sin
  rw [hder.deriv]
  grind

/-- The heat per unit time leaving through the base, written as the Joule heat released between the hemispheres less Q, and the heat Q leaving through the spot add up to the electric power U · Icur. -/
theorem base_heat_add_spot_heat_eq_voltage_mul_current (a b U Q g C Icur : ℝ) (ha : 0 < a) (hb : 0 < b) (hU : 0 < U) (hQ : 0 < Q) (hg : 0 < g)
    (hne : 1 / a - 1 / b ≠ 0) (eC : C = U / (1 / a - 1 / b)) (eIcur : Icur = 2 * π * g * C) :
    2 * π * g * (U / (1 / a - 1 / b)) ^ 2 * (1 / a - 1 / b) - Q + Q = U * Icur := by
  subst eIcur eC
  field_simp
  ring

end CurrentAndHeatBalanceInA
